import Mathlib

/-!
# Optimum gap length of a phase-change RF switch

A phase-change RF switch is a film of length L (the electrode gap), width W and thickness t, with uniform field: a conductor of resistivity rho when on, a lossless dielectric of absolute permittivity ep when off. Each of two contacts adds resistance rc/W; the fringe capacitance is cf·W. The parameters rho, ep, rc, cf are positive constants. The switch is a pure resistance Ron (also Rs) when on and a pure capacitance Coff (also Cs) when off; its figure of merit is tau = Ron·Coff. It sits in series between source and load, each of real impedance Z0, at angular frequency w.

The gap minimising tau is L_opt = t·√(2·rc·ep/(rho·cf)). With s = L/L_opt and q = √(2·rc·cf/(rho·ep)), the minimum is rho·ep·(1+q)², and tau exceeds it by the fraction [q/(1+q)²]·(s−1)²/s. Improving the contacts divides rc by k; q then refers to the original contacts.
-/

open Real

namespace OptimumGapLengthOfAPhase

/-- The term 1/(2·w·Z0·Cs) that sets the isolation equals a·f_c/f, where a = Rs/(2·Z0), f_c = 1/(2π·Rs·Cs) is the cutoff frequency and f = w/(2π) is the signal frequency. -/
theorem isolation_term_via_cutoff_frequency (Z0 w Cs Rs : ℝ) (hZ0 : 0 < Z0) (hw : 0 < w) (hCs : 0 < Cs) (hRs : 0 < Rs) :
    1 / (2 * w * Z0 * Cs) = Rs / (2 * Z0) * (1 / (2 * π * Rs * Cs)) / (w / (2 * π)) := by
  field_simp

/-- The product of the on-resistance (rho·L/t + 2·rc)/W and the off-capacitance W·(cf + ep·t/L) is a sum of four terms free of the width: rho·ep, 2·rc·cf, a term proportional to L and a term proportional to 1/L. -/
theorem figure_of_merit_four_term_expansion (rho ep rc cf t L W Coff Ron tau : ℝ) (hrho : 0 < rho) (hep : 0 < ep) (hrc : 0 < rc)
    (hcf : 0 < cf) (ht : 0 < t) (hL : 0 < L) (hW : 0 < W)
    (eCoff : Coff = W * (cf + ep * t / L)) (eRon : Ron = (rho * L / t + 2 * rc) / W)
    (etau : tau = Ron * Coff) :
    tau = rho * ep + 2 * rc * cf + rho * cf * L / t + 2 * rc * ep * t / L := by
  subst etau eRon eCoff
  field_simp
  ring

/-- The derivative of the product of on-resistance and off-capacitance with respect to the gap length L is rho·cf/t − 2·rc·ep·t/L². -/
theorem figure_of_merit_derivative_in_gap_length (rho ep rc cf t L W : ℝ) (hrho : 0 < rho) (hep : 0 < ep) (hrc : 0 < rc) (hcf : 0 < cf)
    (ht : 0 < t) (hL : 0 < L) (hW : 0 < W) :
    deriv (fun L ↦ (rho * L / t + 2 * rc) / W * (W * (cf + ep * t / L))) L = rho * cf / t - 2 * rc * ep * t / L ^ 2 := by
  have hder : HasDerivAt (fun L ↦ (rho * L / t + 2 * rc) / W * (W * (cf + ep * t / L))) _ L :=
    (((((hasDerivAt_id' _).const_mul rho).div_const t).add_const (2 * rc)).div_const W).fun_mul ((((hasDerivAt_const _ (ep * t)).fun_div (hasDerivAt_id' _) (by positivity)).const_add cf).const_mul W)
  rw [hder.deriv]
  field_simp
  ring

/-- The factor (s−1)²/s in the relative penalty for missing the optimum gap is unchanged when the gap ratio s is replaced by 1/s. -/
theorem gap_penalty_factor_invariant_under_inversion (s : ℝ) (hs : 0 < s) :
    (1 / s - 1) ^ 2 / (1 / s) = (s - 1) ^ 2 / s := by
  field_simp
  ring

/-- The prefactor q/(1+q)² of the relative penalty for missing the optimum gap equals 1/4 minus the square term (1−q)²/(4·(1+q)²). -/
theorem gap_penalty_prefactor_eq_quarter_sub_square (q : ℝ) (hq : 0 < q) :
    q / (1 + q) ^ 2 = 1 / 4 - (1 - q) ^ 2 / (4 * (1 + q) ^ 2) := by
  field_simp
  ring

/-- The expression ((1+q)/(1+q/√k))², the factor by which the minimum of tau falls when rc is divided by k, equals k·((1+q)/(√k+q))². -/
theorem reoptimised_gain_two_forms_agree (q k : ℝ) (hq : 0 < q) (hk : 0 < k) :
    ((1 + q) / (1 + q / √k)) ^ 2 = k * ((1 + q) / (√k + q)) ^ 2 := by
  grind

end OptimumGapLengthOfAPhase
